import Mathlib

/-!
# Flory–Huggins stability of an additive in a random copolymer whose chains differ in composition

An additive C (n2 segments, volume fraction ph) is blended with a random A–B copolymer (n1 segments, mean A fraction x). Flory–Huggins theory assumes an incompressible lattice, equal segment volumes, random mixing and constant interaction parameters cab, cac, cbc (A–B, A–C, B–C), here positive. Free energies are per site, in units of kT.

For identical chains, ce is the effective additive–copolymer interaction parameter, css its spinodal value at ph, and cms its minimum over real x, reached at xms.

When chains differ, s is n1 times the variance of their A fractions, and ks = 2·cab·s·(1 − ph). A fluctuation changes ph by u and the A volume fraction by −x·u + v, where v measures sorting of chains by composition. The free energy's second variation in u and v is taken as given; vst is the v minimising it when ks < 1.
-/

open Real

namespace FloryHugginsStabilityOfAnAdditive

/-- With A and B volume fractions x·(1 − ph) and (1 − x)·(1 − ph), the three pair interaction terms sum to ce·ph·(1 − ph) plus the term cab·x·(1 − x)·(1 − ph), which is linear in ph. Here ce = x·cac + (1 − x)·cbc − x·(1 − x)·cab. -/
theorem interaction_energy_eq_effective_term_plus_linear_term (x ph cab cac cbc ce : ℝ) (hx : 0 < x) (hph : 0 < ph) (hcab : 0 < cab) (hcac : 0 < cac)
    (hcbc : 0 < cbc) (ece : ce = x * cac + (1 - x) * cbc - x * (1 - x) * cab) :
    cab * x * (1 - x) * (1 - ph) ^ 2 + (cac * x + cbc * (1 - x)) * ph * (1 - ph) = ce * ph * (1 - ph) + cab * x * (1 - x) * (1 - ph) := by
  subst ece
  ring

/-- The effective interaction parameter is a parabola in the copolymer composition, ce = cms + cab·(x − xms)², with xms = (cab + cbc − cac)/(2·cab) and cms = cbc − cab·xms². -/
theorem effective_interaction_parameter_completed_square (x cab cac cbc ce xms cms : ℝ) (hx : 0 < x) (hcab : 0 < cab) (hcac : 0 < cac)
    (hcbc : 0 < cbc) (ece : ce = x * cac + (1 - x) * cbc - x * (1 - x) * cab)
    (exms : xms = (cab + cbc - cac) / (2 * cab)) (ecms : cms = cbc - cab * xms ^ 2) :
    ce = cms + cab * (x - xms) ^ 2 := by
  subst ecms exms ece
  field_simp
  ring

/-- For ph ≠ 1 and ks ≠ 1, the expression for the second variation of the free energy, evaluated at the sorting amplitude vst = −ks·(x − xms)·u/(1 − ks), equals 2·u²·[css − cms − cab·(x − xms)²/(1 − ks)]. -/
theorem second_variation_with_chain_sorting (x ph u cab cac cbc n1 n2 s xms cms css ks vst : ℝ) (hx : 0 < x) (hph : 0 < ph)
    (hcab : 0 < cab) (hcac : 0 < cac) (hcbc : 0 < cbc) (hn1 : 0 < n1) (hn2 : 0 < n2)
    (hs : 0 < s) (hne : n1 * (1 - ph) ≠ 0) (hne1 : 1 - ks ≠ 0) (hne2 : s * (1 - ph) ≠ 0)
    (exms : xms = (cab + cbc - cac) / (2 * cab)) (ecms : cms = cbc - cab * xms ^ 2)
    (ecss : css = (1 / (n2 * ph) + 1 / (n1 * (1 - ph))) / 2)
    (eks : ks = 2 * cab * s * (1 - ph)) (evst : vst = (-ks) * (x - xms) * u / (1 - ks)) :
    2 * ((1 / (n2 * ph) + 1 / (n1 * (1 - ph))) / 2 - (x * cac + (1 - x) * cbc - x * (1 - x) * cab)) * u ^ 2 + 4 * cab * (x - (cab + cbc - cac) / (2 * cab)) * u * vst + (1 - 2 * cab * s * (1 - ph)) / (s * (1 - ph)) * vst ^ 2 = 2 * u ^ 2 * (css - cms - cab * (x - xms) ^ 2 / (1 - ks)) := by
  subst evst eks ecss ecms exms
  grind

end FloryHugginsStabilityOfAnAdditive
